import Mathlib

/-!
# Zero current and the capture equation for a diffusing domain wall: one example

A rigid, overdamped domain wall diffuses between two notches in a nanowire. Its position is x, its diffusion coefficient is D(x), and its energy is U(x), in units of k_BT. In the Itô convention its drift is D′ − D U′, where primes denote derivatives with respect to x. A density ρ carries the probability current (D′ − D U′)ρ − (Dρ)′. The probability u(x) of reaching a given notch first obeys (D′ − D U′)u′ + D u″ = 0.

Both theorems concern only the dimensionless example D(x) = 2 + sin x, U(x) = cos x + x². The symbols Dx and Ux are the values D(x) and U(x), not derivatives. The symbol slope is exp(Ux)/Dx, which stands for u′(x) up to a constant factor.
-/

open Real

namespace ZeroCurrentAndTheCaptureEquation

/-- For D = 2 + sin x and U = cos x + x², the Boltzmann weight exp(−U) carries no probability current: (D′ − D U′) exp(−U) − (D exp(−U))′ = 0 at every x. -/
theorem boltzmann_current_vanishes_in_example (x Dx Ux : ℝ) (eDx : Dx = 2 + sin x) (eUx : Ux = cos x + x ^ 2) :
    (deriv (fun x ↦ 2 + sin x) x - Dx * deriv (fun x ↦ cos x + x ^ 2) x) * exp (-Ux) - deriv (fun x ↦ (2 + sin x) * exp (-(cos x + x ^ 2))) x = 0 := by
  subst eUx eDx
  have hder1 : HasDerivAt (fun x ↦ 2 + sin x) _ x :=
    (hasDerivAt_id' _).sin.const_add 2
  have hder2 : HasDerivAt (fun x ↦ cos x + x ^ 2) _ x :=
    (hasDerivAt_id' _).cos.fun_add ((hasDerivAt_id' _).fun_pow 2)
  have hder3 : HasDerivAt (fun x ↦ (2 + sin x) * exp (-(cos x + x ^ 2))) _ x :=
    ((hasDerivAt_id' _).sin.const_add 2).fun_mul ((hasDerivAt_id' _).cos.fun_add ((hasDerivAt_id' _).fun_pow 2)).fun_neg.exp
  rw [hder1.deriv, hder2.deriv, hder3.deriv]
  ring

/-- For D = 2 + sin x and U = cos x + x², the slope u′ = exp(U)/D satisfies (D′ − D U′)u′ + D u″ = 0 at any x where D ≠ 0. -/
theorem slope_solves_capture_equation_in_example (x Dx Ux slope : ℝ) (hne : Dx ≠ 0) (hne1 : 2 + sin x ≠ 0) (eDx : Dx = 2 + sin x)
    (eUx : Ux = cos x + x ^ 2) (eslope : slope = exp Ux / Dx) :
    (deriv (fun x ↦ 2 + sin x) x - Dx * deriv (fun x ↦ cos x + x ^ 2) x) * slope + Dx * deriv (fun x ↦ exp (cos x + x ^ 2) / (2 + sin x)) x = 0 := by
  subst eslope eUx eDx
  have hder1 : HasDerivAt (fun x ↦ 2 + sin x) _ x :=
    (hasDerivAt_id' _).sin.const_add 2
  have hder2 : HasDerivAt (fun x ↦ cos x + x ^ 2) _ x :=
    (hasDerivAt_id' _).cos.fun_add ((hasDerivAt_id' _).fun_pow 2)
  have hder3 : HasDerivAt (fun x ↦ exp (cos x + x ^ 2) / (2 + sin x)) _ x :=
    ((hasDerivAt_id' _).cos.fun_add ((hasDerivAt_id' _).fun_pow 2)).exp.fun_div ((hasDerivAt_id' _).sin.const_add 2) hne1
  rw [hder1.deriv, hder2.deriv, hder3.deriv]
  field_simp
  ring

end ZeroCurrentAndTheCaptureEquation
